# When restricted Hartree–Fock places the triplet below a singlet ground state: the two-site model

The prediction of restricted Hartree–Fock is taken here to be a property of all closed-shell determinants with a real orbital, not only of the bonding one with equal weight on both sites. The method minimises the energy over the orbital, so it puts the singlet above the triplet exactly when every such determinant lies above the triplet. That the equal-weight determinant is the minimum in the relevant range is then something to derive.

## Two electrons on two sites

Let $a$ and $b$ be orthonormal orbitals on two equivalent sites. The hopping amplitude is $t$, with the sign chosen so that $a+b$ is the bonding combination for $t>0$, and $U$ is the Coulomb integral for two electrons on one site minus that for two electrons on different sites. The direct exchange $K$ is the exchange integral between $a$ and $b$: it places the covalent singlet $2K$ above the triplet, and it also transfers an electron pair between the sites, which splits the two ionic states by $2K$.

With energies measured from the triplet, the singlet Hamiltonian in the basis (covalent, even ionic, odd ionic) is

$$H=\begin{pmatrix}2K&-2t&0\\-2t&U+2K&0\\0&0&U\end{pmatrix}.$$

The triplet has one electron on each site and no other configuration to mix with, so a single determinant with parallel spins gives its energy exactly. Only the singlet suffers from the approximation.

## The window of failure

For $t,U>0$ and $K\ge 0$, every closed-shell determinant with a real orbital lies above the triplet while an exact singlet level lies below it, if and only if

$$U+4K>4t\qquad\text{and}\qquad K(U+2K)<2t^2 .$$

For given $t>0$ and $K\ge0$, some $U>0$ satisfies both conditions if and only if $K<t$. At $K=0$ the second condition always holds, and the failure sets in at $U>4t$.

For electronic structure this means that, in this two-electron, two-orbital model, a singlet–triplet gap computed from a restricted determinant can have the wrong sign.

## Energy of a doubly occupied orbital

Put both electrons in $\cos\theta\,a+\sin\theta\,b$. Expanding the product gives the singlet vector

$$\psi_\theta=\tfrac{1}{\sqrt2}\,(\sin2\theta,\;1,\;\cos2\theta),$$

which has norm one. Write $s=\sin2\theta$. The expectation value is

$$E_{\rm cs}(\theta)=\tfrac12\left[2Ks^2-4ts+U+2K+U(1-s^2)\right]=U+K-2ts+\left(K-\tfrac U2\right)s^2 .$$

The orbital $(a-b)/\sqrt2$ also has equal weight on both sites, but here and in the Lean code "equal weight" refers to $(a+b)/\sqrt2$. This orbital has $\theta=\pi/4$ and $s=1$, so $E_{\rm cs}(\pi/4)=2K+\tfrac U2-2t$. This is positive exactly when $U+4K>4t$. The other determinants lie higher by

$$E_{\rm cs}(\theta)-E_{\rm cs}(\pi/4)=(1-s)(1+s)\left(t+\tfrac U2-K\right)+t(1-s)^2 .$$

Since $-1\le s\le1$, both terms are nonnegative if $t\ge0$ and $2K\le U+2t$. Under these conditions the equal-weight determinant is the minimum.

## Exact singlet levels

The secular equation $\det(H-E)=0$ reads

$$(U-E)\left[(2K-E)(U+2K-E)-4t^2\right]=0 .$$

The odd ionic level $E=U$ is positive. The even block gives

$$E_\pm=\tfrac12\left(U+4K\pm\sqrt{U^2+16t^2}\right).$$

Since $U+4K>0$, the lower root is negative exactly when $(U+4K)^2<U^2+16t^2$. Expanding the square turns this into $8UK+16K^2<16t^2$, which is $K(U+2K)<2t^2$.

## Combining the two conditions

If the failure occurs, the equal-weight determinant in particular lies above the triplet, which gives $U+4K>4t$. The negative exact level gives the second inequality.

Conversely, the second inequality implies $2K^2\le K(U+2K)<2t^2$, hence $K<t$ and $2K<U+2t$. The equal-weight determinant is therefore the minimum, and the first inequality places it, and every other determinant, above the triplet.

The same estimate shows that a failure at any $U>0$ requires $K<t$. If $K<t$, take $U=4(t-K)+d$ with $d=(t-K)^2/t>0$. The first condition holds because $d>0$. For the second,

$$2t^2-K(U+2K)=2(t-K)^2-Kd>0,$$

because $Kd<td=(t-K)^2$.

## What happens for negative hopping

The equivalence fails if $t$ may be negative. Take $t=-1$, $U=1$, $K=0$. Both inequalities hold, since $1>-4$ and $0<2$. But the orbital with $\theta=-\pi/4$ has $s=-1$ and energy $\tfrac U2+2K+2t=-\tfrac32$, so a closed-shell determinant lies below the triplet. With this sign of $t$ the combination $a-b$ is the bonding one.

## The physical statement in Lean

`singletHamiltonian` is the matrix $H$ with real parameters. Its comment calls $U$ the on-site repulsion; what is meant is the difference of Coulomb integrals defined above. The triplet does not appear as a state; it enters as the zero of energy. `IsSinglet t U K E` says that $H$ has a nonzero real eigenvector with eigenvalue $E$; `*ᵥ` is the matrix–vector product. `closedShellState` is $\psi_\theta$, and `closedShellEnergy` is the expectation value, with `⬝ᵥ` as the scalar product.

`WrongSpin` joins two statements: `closedShellEnergy` is positive for every real $\theta$, and some `E < 0` is an exact singlet level. The main theorem, `wrongSpin_iff`, equates this with the two inequalities under the hypotheses `0 < t`, `0 < U` and `0 ≤ K`. The theorem `exists_wrongSpin_iff` is the criterion $K<t$.

The matrix itself is the starting point and is not derived from a many-electron Hamiltonian. The model has equivalent sites and one orbital per site, and treats $t$, $U$ and $K$ as independent numbers. Complex orbitals and unrestricted determinants, in which the two spins occupy different orbitals, are left out.

```lean
import Mathlib

open Matrix

namespace ClosedShellFailure

noncomputable section

/-- Singlet Hamiltonian of two electrons on two sites, with hopping `t`, on-site repulsion `U`
and direct exchange `K`, measured from the triplet energy. The basis is the covalent singlet,
the even ionic state and the odd ionic state. -/
def singletHamiltonian (t U K : ℝ) : Matrix (Fin 3) (Fin 3) ℝ :=
  !![2 * K, -2 * t, 0; -2 * t, U + 2 * K, 0; 0, 0, U]

/-- `E` is an exact singlet level: the Hamiltonian has a nonzero eigenvector with energy `E`. -/
def IsSinglet (t U K E : ℝ) : Prop :=
  ∃ v : Fin 3 → ℝ, v ≠ 0 ∧ singletHamiltonian t U K *ᵥ v = E • v

/-- The closed-shell determinant with both electrons in the orbital `cos θ a + sin θ b`,
where `a` and `b` are the site orbitals, written in the singlet basis. -/
def closedShellState (θ : ℝ) : Fin 3 → ℝ :=
  ![√2 / 2 * Real.sin (2 * θ), √2 / 2, √2 / 2 * Real.cos (2 * θ)]

/-- Energy expectation value of the closed-shell determinant, measured from the triplet. -/
def closedShellEnergy (t U K θ : ℝ) : ℝ :=
  closedShellState θ ⬝ᵥ (singletHamiltonian t U K *ᵥ closedShellState θ)

/-- Restricted Hartree-Fock predicts the wrong ground spin: every closed-shell determinant with
a real orbital lies above the triplet, yet some exact singlet level lies below it. -/
def WrongSpin (t U K : ℝ) : Prop :=
  (∀ θ, 0 < closedShellEnergy t U K θ) ∧ ∃ E < 0, IsSinglet t U K E

/-- The closed-shell determinant is normalised for every orbital angle. -/
theorem closedShellState_normalized (θ : ℝ) :
    closedShellState θ ⬝ᵥ closedShellState θ = 1 := by
  have h : √(2 : ℝ) ^ 2 = 2 := Real.sq_sqrt (by norm_num)
  simp only [closedShellState, dotProduct, Fin.sum_univ_three, Matrix.cons_val]
  linear_combination (1 / 2 : ℝ) * h +
    √2 ^ 2 / 4 * Real.sin_sq_add_cos_sq (2 * θ) * 1 +
    (1 / 4 : ℝ) * (Real.sin (2 * θ) ^ 2 + Real.cos (2 * θ) ^ 2 - 1) * h +
    (1 / 2 - √2 ^ 2 / 4 + (√2 ^ 2 - 2) / 4 - (√2 ^ 2 - 2) / 4 +
      (√2 ^ 2 - 2) / 4) * Real.sin_sq_add_cos_sq (2 * θ) -
    (1 / 4 : ℝ) * (√2 ^ 2 - 2) * Real.sin_sq_add_cos_sq (2 * θ)

/-- The energy of a closed-shell determinant is a quadratic function of `sin 2θ`. -/
theorem closedShellEnergy_eq (t U K θ : ℝ) :
    closedShellEnergy t U K θ =
      U + K - 2 * t * Real.sin (2 * θ) + (K - U / 2) * Real.sin (2 * θ) ^ 2 := by
  have h : √(2 : ℝ) ^ 2 = 2 := Real.sq_sqrt (by norm_num)
  simp only [closedShellEnergy, closedShellState, singletHamiltonian, Matrix.mulVec,
    dotProduct, Fin.sum_univ_three, Matrix.of_apply, Matrix.cons_val]
  linear_combination
    (2 * K * Real.sin (2 * θ) ^ 2 - 4 * t * Real.sin (2 * θ) + U + 2 * K
      + U * Real.cos (2 * θ) ^ 2) / 4 * h + U / 2 * Real.sin_sq_add_cos_sq (2 * θ)

/-- The determinant with equal weight on both sites has energy `2K + U/2 - 2t` above the
triplet. -/
theorem equalWeight_energy (t U K : ℝ) :
    closedShellEnergy t U K (Real.pi / 4) = 2 * K + U / 2 - 2 * t := by
  have h : 2 * (Real.pi / 4) = Real.pi / 2 := by ring
  rw [closedShellEnergy_eq, h, Real.sin_pi_div_two]
  ring

/-- For `t ≥ 0` and `2K ≤ U + 2t` the equal-weight determinant has the lowest energy among all
closed-shell determinants with a real orbital. -/
theorem equalWeight_minimal {t U K : ℝ} (ht : 0 ≤ t) (h : 2 * K ≤ U + 2 * t) (θ : ℝ) :
    closedShellEnergy t U K (Real.pi / 4) ≤ closedShellEnergy t U K θ := by
  rw [equalWeight_energy, closedShellEnergy_eq]
  have h1 : 0 ≤ 1 - Real.sin (2 * θ) := by linarith [Real.sin_le_one (2 * θ)]
  have h2 : 0 ≤ 1 + Real.sin (2 * θ) := by linarith [Real.neg_one_le_sin (2 * θ)]
  -- the energy difference is a sum of two nonnegative products
  have h3 : 0 ≤ (1 - Real.sin (2 * θ)) * (1 + Real.sin (2 * θ)) * (t + U / 2 - K) :=
    mul_nonneg (mul_nonneg h1 h2) (by linarith)
  have h4 : 0 ≤ t * (1 - Real.sin (2 * θ)) ^ 2 := by positivity
  linarith

/-- Secular equation: the exact singlet levels are the roots of the characteristic polynomial,
which factors into an odd and an even part. -/
theorem isSinglet_iff (t U K E : ℝ) :
    IsSinglet t U K E ↔ (U - E) * ((2 * K - E) * (U + 2 * K - E) - 4 * t ^ 2) = 0 := by
  have hdet : (singletHamiltonian t U K - E • (1 : Matrix (Fin 3) (Fin 3) ℝ)).det =
      (U - E) * ((2 * K - E) * (U + 2 * K - E) - 4 * t ^ 2) := by
    rw [Matrix.det_fin_three]
    simp [singletHamiltonian]
    ring
  rw [← hdet, ← Matrix.exists_mulVec_eq_zero_iff]
  simp only [IsSinglet, Matrix.sub_mulVec, Matrix.smul_mulVec, Matrix.one_mulVec, sub_eq_zero]

/-- For `U > 0` and `K ≥ 0` an exact singlet level lies below the triplet if and only if
`K (U + 2K) < 2t²`. -/
theorem singlet_below_triplet_iff {t U K : ℝ} (hU : 0 < U) (hK : 0 ≤ K) :
    (∃ E < 0, IsSinglet t U K E) ↔ K * (U + 2 * K) < 2 * t ^ 2 := by
  constructor
  · rintro ⟨E, hE, h⟩
    rw [isSinglet_iff] at h
    -- a negative level cannot be the odd ionic one
    have h' := (mul_eq_zero.mp h).resolve_left (by linarith)
    nlinarith [mul_nonneg hK (neg_pos.mpr hE).le, mul_pos hU (neg_pos.mpr hE),
      mul_pos (neg_pos.mpr hE) (neg_pos.mpr hE)]
  · intro h
    have hs : √(U ^ 2 + 16 * t ^ 2) ^ 2 = U ^ 2 + 16 * t ^ 2 := Real.sq_sqrt (by positivity)
    have hlt : U + 4 * K < √(U ^ 2 + 16 * t ^ 2) :=
      (Real.lt_sqrt (by positivity)).mpr (by nlinarith)
    -- the lower root of the even block
    refine ⟨(U + 4 * K - √(U ^ 2 + 16 * t ^ 2)) / 2, by linarith, ?_⟩
    rw [isSinglet_iff]
    apply mul_eq_zero_of_right
    linear_combination hs / 4

/-- For `t, U > 0` and `K ≥ 0`, restricted Hartree-Fock with real orbitals places the singlet
above the triplet while an exact singlet lies below it, if and only if `U + 4K > 4t` and
`K (U + 2K) < 2t²`. -/
theorem wrongSpin_iff {t U K : ℝ} (ht : 0 < t) (hU : 0 < U) (hK : 0 ≤ K) :
    WrongSpin t U K ↔ 4 * t < U + 4 * K ∧ K * (U + 2 * K) < 2 * t ^ 2 := by
  rw [WrongSpin, singlet_below_triplet_iff hU hK]
  constructor
  · rintro ⟨h1, h2⟩
    have h := h1 (Real.pi / 4)
    rw [equalWeight_energy] at h
    exact ⟨by linarith, h2⟩
  · rintro ⟨h1, h2⟩
    refine ⟨fun θ => ?_, h2⟩
    -- the exact singlet being lowest forces K < t, so equal weight is optimal
    have hKt : K < t := by nlinarith [mul_nonneg hK hU.le]
    have hmin := equalWeight_minimal (U := U) (K := K) ht.le (by linarith) θ
    rw [equalWeight_energy] at hmin
    linarith

/-- For `t > 0` and `K ≥ 0`, some repulsion `U > 0` makes restricted Hartree-Fock predict the
wrong ground spin if and only if `K < t`. -/
theorem exists_wrongSpin_iff {t K : ℝ} (ht : 0 < t) (hK : 0 ≤ K) :
    (∃ U > 0, WrongSpin t U K) ↔ K < t := by
  constructor
  · rintro ⟨U, hU, h⟩
    have h2 := ((wrongSpin_iff ht hU hK).mp h).2
    nlinarith [mul_nonneg hK hU.le]
  · intro h
    have hp : 0 < t - K := by linarith
    -- go slightly beyond the repulsion at which the determinant meets the triplet
    obtain ⟨d, hd, htd⟩ : ∃ d : ℝ, 0 < d ∧ t * d = (t - K) ^ 2 :=
      ⟨(t - K) ^ 2 / t, by positivity, by field_simp⟩
    have hU : 0 < 4 * (t - K) + d := by linarith
    refine ⟨4 * (t - K) + d, hU, (wrongSpin_iff ht hU hK).mpr ⟨by linarith, ?_⟩⟩
    have hKd : K * d < t * d := mul_lt_mul_of_pos_right h hd
    nlinarith [pow_pos hp 2]

end

end ClosedShellFailure
```

```lean
#print axioms ClosedShellFailure.closedShellState_normalized
#print axioms ClosedShellFailure.singlet_below_triplet_iff
#print axioms ClosedShellFailure.exists_wrongSpin_iff
```

```
'ClosedShellFailure.closedShellState_normalized' depends on axioms: [propext, Classical.choice, Quot.sound]
'ClosedShellFailure.singlet_below_triplet_iff' depends on axioms: [propext, Classical.choice, Quot.sound]
'ClosedShellFailure.exists_wrongSpin_iff' depends on axioms: [propext, Classical.choice, Quot.sound]
```

## From the determinant energy to its minimum

`closedShellState_normalized` and `closedShellEnergy_eq` expand the vectors and the matrix into components. What remains follows from $(\sqrt2)^2=2$ and $\sin^2 2\theta+\cos^2 2\theta=1$, which `linear_combination` multiplies by suitable coefficients and adds. In the normalisation proof only the first two terms of that combination matter; the others cancel.

`equalWeight_energy` inserts $\theta=\pi/4$ into the quadratic. `equalWeight_minimal` follows the formula for the energy difference: `h3` and `h4` are its two nonnegative terms, and `linarith` adds them.

## From eigenvectors to a negative root

`isSinglet_iff` first computes the determinant of $H-E$. The Mathlib lemma `Matrix.exists_mulVec_eq_zero_iff` then says that this determinant vanishes exactly when $H-E$ sends some nonzero vector to zero, which is the eigenvector condition.

In `singlet_below_triplet_iff`, the forward direction avoids the square root. For $E<0$ the factor $U-E$ is positive, so the even factor must vanish:

$$4t^2=2K(U+2K)-E(U+4K)+E^2 .$$

The last two terms together are positive, and `nlinarith` obtains the inequality from the products supplied to it. The reverse direction gives the root $E_-$ explicitly. `Real.lt_sqrt` reduces its sign to the comparison of squares, and `linear_combination hs / 4` verifies the secular equation.

## Assembling the window

`wrongSpin_iff` replaces the exact-level half of `WrongSpin` by its inequality. One direction evaluates the determinant condition at `Real.pi / 4`. The other derives `hKt`, the bound $K<t$, which supplies the condition that `equalWeight_minimal` needs for every `θ`.

`exists_wrongSpin_iff` obtains $K<t$ from the second inequality. For the converse it introduces $d$ through the equation $td=(t-K)^2$, so that the final estimate contains no division, and `hKd` provides the comparison $Kd<td$.
